import Mathlib

/-!
# Quarter turn of the two spinor forms that build the Γ₇ doublet of Er³⁺

An Er³⁺ ion with total angular momentum j = 15/2 sits on a site of cubic symmetry, as in Au or Ag, and its lowest crystal-field level is assumed to be a Γ₇ doublet. States of j = 15/2 correspond to homogeneous polynomials of degree 15 in two spinor components u and v. The doublet is spanned by u·t·w and v·t·w, with the forms t = uv(u⁴ − v⁴) and w = u⁸ + 14u⁴v⁴ + v⁸. A quarter turn about the cubic y axis takes u to up = (u + v)/√2 and v to vp = (v − u)/√2, so up and vp are the rotated spinor components. In the theorems, u and v are taken as positive real numbers.
-/

open Real

namespace QuarterTurnOfTheTwoSpinor

/-- For positive real u and v, the form t = uv(u⁴ − v⁴) changes sign when u and v are replaced by the components up and vp obtained from a quarter turn about y. -/
theorem sextic_form_changes_sign_under_quarter_turn_about_y (u v up vp : ℝ) (hu : 0 < u) (hv : 0 < v) (eup : up = (u + v) / √2)
    (evp : vp = (v - u) / √2) :
    up * vp * (up ^ 4 - vp ^ 4) = (-u) * v * (u ^ 4 - v ^ 4) := by
  subst evp eup
  grind

/-- For positive real u and v, the form w = u⁸ + 14u⁴v⁴ + v⁸ keeps its value when u and v are replaced by the components up and vp obtained from a quarter turn about y. -/
theorem octic_form_invariant_under_quarter_turn_about_y (u v up vp : ℝ) (hu : 0 < u) (hv : 0 < v) (eup : up = (u + v) / √2)
    (evp : vp = (v - u) / √2) :
    up ^ 8 + 14 * up ^ 4 * vp ^ 4 + vp ^ 8 = u ^ 8 + 14 * u ^ 4 * v ^ 4 + v ^ 8 := by
  subst evp eup
  grind

end QuarterTurnOfTheTwoSpinor
